import Mathlib

/-!
# Small-component charges in a relativistic diatomic molecule: point-charge terms and the one-centre correction

In a four-component description of a molecule such as Bi₂, the electron density splits into large- and small-component parts. Units are atomic; electron charges count as positive. Atoms A and B, at internuclear distance Rr, have nuclear charges ZA, ZB, small-component charges qA, qB and net charges QA, QB. Their large-component charges are ZA−QA−qA and ZB−QB−qB. The clouds are assumed spherical, rigid and non-overlapping between atoms, so they interact as point charges. The one-centre approximation drops every two-centre Hartree and nuclear-attraction term containing a small-component density.

Separately, an exponential cloud of charge q and density q·a³·exp(−ar)/(8π) has the potential φ(r) = (q/r)[1 − (1 + u/2)exp(−u)], where u = ar is the scaled distance from its centre. The symbols f1, f2 and h1, h2 are the components of two arbitrary real vectors.
-/

open Real

namespace SmallComponentChargesInARelativistic

/-- The force from the point-charge repulsion qA·qB/Rr of the two small-component clouds, taken as minus its derivative with respect to Rr, is qA·qB/Rr². -/
theorem small_small_repulsion_force (qA qB Rr : ℝ) (hqA : 0 < qA) (hqB : 0 < qB) (hRr : 0 < Rr) :
    -deriv (fun Rr ↦ qA * qB / Rr) Rr = qA * qB / Rr ^ 2 := by
  have hder : HasDerivAt (fun Rr ↦ qA * qB / Rr) _ Rr :=
    (hasDerivAt_const _ (qA * qB)).fun_div (hasDerivAt_id' _) (by positivity)
  rw [hder.deriv]
  ring

/-- For u > 0, the function u + exp(−u)(3 + u)/2 has the derivative 1 − (1 + u/2)exp(−u), the factor that multiplies q/r in the potential of an exponential cloud. -/
theorem antiderivative_of_exponential_cloud_potential_factor (u : ℝ) (hu : 0 < u) :
    deriv (fun u ↦ u + exp (-u) * (3 + u) / 2) u = 1 - (1 + u / 2) * exp (-u) := by
  have hder : HasDerivAt (fun u ↦ u + exp (-u) * (3 + u) / 2) _ u :=
    (hasDerivAt_id' _).fun_add (((hasDerivAt_id' _).fun_neg.exp.fun_mul ((hasDerivAt_id' _).const_add 3)).div_const 2)
  rw [hder.deriv]
  ring

/-- For two real vectors (f1, f2) and (h1, h2), the product of their squared lengths minus the square of their scalar product equals (f1·h2 − f2·h1)². -/
theorem cauchy_schwarz_gap_is_square_in_two_dimensions (f1 f2 h1 h2 : ℝ) :
    (f1 ^ 2 + f2 ^ 2) * (h1 ^ 2 + h2 ^ 2) - (f1 * h1 + f2 * h2) ^ 2 = (f1 * h2 - f2 * h1) ^ 2 := by
  ring

/-- The repulsion between the small-component charge of A and the large-component charge of B, plus the attraction of the former to nucleus B, equals −qA(QB + qB)/Rr. -/
theorem small_large_repulsion_plus_nuclear_attraction (ZB qA qB Rr QB : ℝ) (hZB : 0 < ZB) (hqA : 0 < qA) (hqB : 0 < qB) (hRr : 0 < Rr) :
    qA * (ZB - QB - qB) / Rr - qA * ZB / Rr = (-qA) * (QB + qB) / Rr := by
  ring

/-- The interactions of the small-component charge of A with the large component, the small component and the nucleus of B sum to −qA·QB/Rr, in which B enters only through its net charge. -/
theorem small_component_terms_cancel_up_to_net_charge (ZB qA qB Rr QB : ℝ) (hZB : 0 < ZB) (hqA : 0 < qA) (hqB : 0 < qB) (hRr : 0 < Rr) :
    qA * (ZB - QB - qB + qB - ZB) / Rr = (-qA) * QB / Rr := by
  ring

/-- The point-charge terms dropped in the one-centre approximation are two small–nucleus attractions, two small–large repulsions and one small–small repulsion. Their sum, the one-centre correction, is −(qA·QB + qB·QA + qA·qB)/Rr. -/
theorem sum_of_terms_dropped_in_one_centre_approximation (ZA ZB qA qB Rr QA QB : ℝ) (hZA : 0 < ZA) (hZB : 0 < ZB) (hqA : 0 < qA) (hqB : 0 < qB)
    (hRr : 0 < Rr) :
    ((-(qA * ZB + qB * ZA)) + qA * (ZB - QB - qB) + qB * (ZA - QA - qA) + qA * qB) / Rr = (-(qA * QB + qB * QA + qA * qB)) / Rr := by
  ring

/-- Adding the one-centre correction to the retained interaction (QA + qA)(QB + qB)/Rr of the nuclei and large components gives QA·QB/Rr, the Coulomb interaction of the net charges. -/
theorem corrected_one_centre_energy_is_net_charge_interaction (qA qB Rr QA QB : ℝ) (hqA : 0 < qA) (hqB : 0 < qB) (hRr : 0 < Rr) :
    ((QA + qA) * (QB + qB) - (qA * QB + qB * QA + qA * qB)) / Rr = QA * QB / Rr := by
  ring

end SmallComponentChargesInARelativistic
